import Mathlib

/-!
# Exchange and ring terms in the degenerate electron gas: steps towards the specific heat

A dense, cold, nonrelativistic, unpolarized electron gas in a uniform neutralizing background interacts through v = 4πe²/q² (Gaussian units, ħ = k_B = 1, quantities per unit volume). Its grand potential is approximated by free, first-order exchange and Montroll–Ward ring terms. The theorems are algebra and calculus steps towards its specific heat.

Symbols: ms is the electron mass m, e2s the squared charge e², mus the chemical potential μ, Ts the temperature T. Further, kFs is the Fermi wave number k_F = √(2mμ), vFs the Fermi velocity v_F = k_F/m, Ns the density of states N = mk_F/π² (both spins), lm the coupling λ = e²/(πv_F), and Ks is K = π²NT²/6. Electron wave numbers k, k′ are k, kp; qs is the wave-number transfer q = 2k_F·x. Ws is the static screened interaction W = v/(1 + vNL), where Ls, any positive number here, stands for the normalized static Lindhard function L.
-/

open Real

namespace ExchangeAndRingTermsInThe

/-- The product of the coupling and the density of states is λN = e²m²/π³, which does not depend on the chemical potential. -/
theorem coupling_mul_density_of_states_eq (ms e2s mus kFs Ns vFs lm : ℝ) (hms : 0 < ms) (he2s : 0 < e2s) (hmus : 0 < mus)
    (ekFs : kFs = √(2 * ms * mus)) (eNs : Ns = ms * kFs / π ^ 2) (evFs : vFs = kFs / ms)
    (elm : lm = e2s / (π * vFs)) :
    lm * Ns = e2s * ms ^ 2 / π ^ 3 := by
  subst elm evFs eNs ekFs
  field_simp

/-- The product of the coupling and K = π²NT²/6 is λK = e²m²T²/(6π), which does not depend on the chemical potential. -/
theorem coupling_mul_thermal_scale_eq (Ts ms e2s mus kFs Ns Ks vFs lm : ℝ) (hTs : 0 < Ts) (hms : 0 < ms) (he2s : 0 < e2s)
    (hmus : 0 < mus) (ekFs : kFs = √(2 * ms * mus)) (eNs : Ns = ms * kFs / π ^ 2)
    (eKs : Ks = π ^ 2 * Ns * Ts ^ 2 / 6) (evFs : vFs = kFs / ms) (elm : lm = e2s / (π * vFs)) :
    lm * Ks = e2s * ms ^ 2 * Ts ^ 2 / (6 * π) := by
  subst elm evFs eKs eNs ekFs
  field_simp

/-- The squared screening wave number 4πe²N equals 4λk_F². -/
theorem screening_wave_number_sq_eq (ms e2s mus kFs Ns vFs lm : ℝ) (hms : 0 < ms) (he2s : 0 < e2s) (hmus : 0 < mus)
    (ekFs : kFs = √(2 * ms * mus)) (eNs : Ns = ms * kFs / π ^ 2) (evFs : vFs = kFs / ms)
    (elm : lm = e2s / (π * vFs)) :
    4 * π * e2s * Ns = 4 * lm * kFs ^ 2 := by
  subst elm evFs eNs ekFs
  field_simp

/-- For positive k ≠ k′, k′ times the k-derivative of the exchange logarithm ln|(k + k′)/(k − k′)|, written as half the logarithm of the squared ratio, equals 2k′²/(k′² − k²). -/
theorem exchange_logarithm_deriv_eq_kernel (k kp : ℝ) (hk : 0 < k) (hkp : 0 < kp) (hne : (k - kp) ^ 2 ≠ 0)
    (hne1 : kp ^ 2 - k ^ 2 ≠ 0) :
    kp * deriv (fun k ↦ log ((k + kp) ^ 2 / (k - kp) ^ 2) / 2) k = 2 * kp ^ 2 / (kp ^ 2 - k ^ 2) := by
  have hder : HasDerivAt (fun k ↦ log ((k + kp) ^ 2 / (k - kp) ^ 2) / 2) _ k :=
    (((((hasDerivAt_id' _).add_const kp).fun_pow 2).fun_div (((hasDerivAt_id' _).sub_const kp).fun_pow 2) hne).log (by positivity)).div_const 2
  rw [hder.deriv]
  grind

/-- For positive k ≠ k′, the average of the kernel 2k′²/(k′² − k²) and the same kernel with k and k′ swapped equals 1. -/
theorem exchange_kernel_symmetric_part_eq_one (k kp : ℝ) (hk : 0 < k) (hkp : 0 < kp) (hne : kp ^ 2 - k ^ 2 ≠ 0)
    (hne1 : k ^ 2 - kp ^ 2 ≠ 0) :
    (2 * kp ^ 2 / (kp ^ 2 - k ^ 2) + 2 * k ^ 2 / (k ^ 2 - kp ^ 2)) / 2 = 1 := by
  field_simp
  ring

/-- The product of the ring-sum prefactor 1/2, the Euler–Maclaurin factor πT²/3, the radial measure q²/(2π²) and the magnitude πNW/(2v_F·q) of the zero-frequency slope equals NT²qW/(24v_F). -/
theorem frequency_spacing_integrand_eq (x Ts ms e2s mus Ls kFs Ns qs Ws vFs : ℝ) (hx : 0 < x) (hTs : 0 < Ts) (hms : 0 < ms)
    (he2s : 0 < e2s) (hmus : 0 < mus) (hLs : 0 < Ls) (ekFs : kFs = √(2 * ms * mus))
    (eNs : Ns = ms * kFs / π ^ 2) (eqs : qs = 2 * kFs * x)
    (eWs : Ws = 4 * π * e2s / qs ^ 2 / (1 + 4 * π * e2s / qs ^ 2 * Ns * Ls))
    (evFs : vFs = kFs / ms) :
    1 / 2 * (π * Ts ^ 2 / 3) * qs ^ 2 / (2 * π ^ 2) * Ws * π * Ns / (2 * vFs * qs) = Ns * Ts ^ 2 / (24 * vFs) * qs * Ws := by
  subst evFs eWs eqs eNs ekFs
  field_simp
  ring

/-- The integrand NT²qW/(24v_F), multiplied by the factor 2k_F of the substitution q = 2k_F·x, equals λKx/(x² + λL). -/
theorem frequency_spacing_integrand_in_reduced_wave_number (x Ts ms e2s mus Ls kFs Ns Ks qs Ws vFs lm : ℝ) (hx : 0 < x) (hTs : 0 < Ts)
    (hms : 0 < ms) (he2s : 0 < e2s) (hmus : 0 < mus) (hLs : 0 < Ls)
    (ekFs : kFs = √(2 * ms * mus)) (eNs : Ns = ms * kFs / π ^ 2)
    (eKs : Ks = π ^ 2 * Ns * Ts ^ 2 / 6) (eqs : qs = 2 * kFs * x)
    (eWs : Ws = 4 * π * e2s / qs ^ 2 / (1 + 4 * π * e2s / qs ^ 2 * Ns * Ls))
    (evFs : vFs = kFs / ms) (elm : lm = e2s / (π * vFs)) :
    Ns * Ts ^ 2 / (24 * vFs) * qs * Ws * 2 * kFs = lm * Ks * x / (x ^ 2 + lm * Ls) := by
  subst elm evFs eWs eqs eKs eNs ekFs
  field_simp
  ring

/-- The derivative of the zero-temperature free density k_F³/(3π²) with respect to the chemical potential equals the density of states N. -/
theorem free_density_deriv_eq_density_of_states (ms mus kFs Ns : ℝ) (hms : 0 < ms) (hmus : 0 < mus) (ekFs : kFs = √(2 * ms * mus))
    (eNs : Ns = ms * kFs / π ^ 2) :
    deriv (fun mus ↦ (√(2 * ms * mus)) ^ 3 / (3 * π ^ 2)) mus = Ns := by
  subst eNs ekFs
  have hder : HasDerivAt (fun mus ↦ (√(2 * ms * mus)) ^ 3 / (3 * π ^ 2)) _ mus :=
    ((((hasDerivAt_id' _).const_mul (2 * ms)).sqrt (by positivity)).fun_pow 3).div_const (3 * π ^ 2)
  rw [hder.deriv]
  field_simp
  ring

/-- The Sommerfeld expression −(π²T²/6)(dN/dμ)/N for the thermal shift of the free chemical potential at fixed density equals −π²T²/(12μ). -/
theorem sommerfeld_chemical_potential_shift_eq (Ts ms mus kFs Ns : ℝ) (hTs : 0 < Ts) (hms : 0 < ms) (hmus : 0 < mus)
    (ekFs : kFs = √(2 * ms * mus)) (eNs : Ns = ms * kFs / π ^ 2) :
    (-π ^ 2) * Ts ^ 2 / 6 * deriv (fun mus ↦ ms * √(2 * ms * mus) / π ^ 2) mus / Ns = (-π ^ 2) * Ts ^ 2 / (12 * mus) := by
  subst eNs ekFs
  have hder : HasDerivAt (fun mus ↦ ms * √(2 * ms * mus) / π ^ 2) _ mus :=
    ((((hasDerivAt_id' _).const_mul (2 * ms)).sqrt (by positivity)).const_mul ms).div_const (π ^ 2)
  rw [hder.deriv]
  field_simp
  rw [Real.sq_sqrt (by positivity)]
  ring

end ExchangeAndRingTermsInThe
